import Mathlib

/-!
# Ion shadowing and inhibitor coverage at the floor of an etched hole

Ions etch a round hole in silicon while inhibitor deposits at a constant rate. They enter with flux G0, mass Mi, axial energy En and Maxwellian transverse velocities; kT is Boltzmann's constant times their temperature, and Lam = En/kT. They fly straight, and walls absorb them. The slopes sx, sy are transverse velocity components divided by axial speed. At aspect ratio AR (depth/diameter), the floor centre receives the fraction ff = 1 − exp(−Lam/(4·AR²)) of G0.

On average, an ion removes Yp inhibitor particles from a covered site, or Ys silicon atoms from a bare one; nn is silicon's number density. The deposition flux is q·Yp·G0. Below one complete layer (N₁ particles per area), the covered fraction θ, initially th0, obeys dθ/d(tt) = kap·(q − ff·θ), where tt is time and kap = Yp·G0/N₁. For ff > q, etching proceeds at the steady coverage.
-/

open Real

namespace IonShadowingAndInhibitorCoverageAt

/-- For positive slopes sx and sy, the transverse Maxwellian density written in terms of slopes and multiplied by the squared axial speed 2·En/Mi equals (Lam/π)·exp(−Lam·(sx² + sy²)), with Lam = En/kT. The ion mass cancels. -/
theorem maxwellian_in_slope_variables (Mi En kT sx sy : ℝ) (hMi : 0 < Mi) (hEn : 0 < En) (hkT : 0 < kT) (hsx : 0 < sx)
    (hsy : 0 < sy) :
    2 * En / Mi * Mi / (2 * π * kT) * exp ((-Mi) * (2 * En / Mi) * (sx ^ 2 + sy ^ 2) / (2 * kT)) = En / kT / π * exp ((-(En / kT)) * (sx ^ 2 + sy ^ 2)) := by
  field_simp

/-- The derivative of the flux fraction at the floor centre, 1 − exp(−Lam/(4·AR²)), with respect to the aspect ratio AR is −Lam/(2·AR³)·exp(−Lam/(4·AR²)). -/
theorem deriv_centre_flux_fraction_wrt_aspect_ratio (Lam AR : ℝ) (hLam : 0 < Lam) (hAR : 0 < AR) :
    deriv (fun AR ↦ 1 - exp ((-Lam) / (4 * AR ^ 2))) AR = (-Lam) / (2 * AR ^ 3) * exp ((-Lam) / (4 * AR ^ 2)) := by
  have hder : HasDerivAt (fun AR ↦ 1 - exp ((-Lam) / (4 * AR ^ 2))) _ AR :=
    ((hasDerivAt_const _ (-Lam)).fun_div (((hasDerivAt_id' _).fun_pow 2).const_mul 4) (by positivity)).exp.const_sub 1
  rw [hder.deriv]
  field_simp
  ring

/-- At fixed flux fraction ff, the coverage θ = q/ff + (th0 − q/ff)·exp(−kap·ff·tt) satisfies the inhibitor balance dθ/d(tt) = kap·(q − ff·θ) at positive times tt. -/
theorem exponential_relaxation_solves_coverage_balance (ff tt kap th0 q : ℝ) (hff : 0 < ff) (htt : 0 < tt) (hkap : 0 < kap) (hth0 : 0 < th0)
    (hq : 0 < q) :
    deriv (fun tt ↦ q / ff + (th0 - q / ff) * exp ((-kap) * ff * tt)) tt = kap * (q - ff * (q / ff + (th0 - q / ff) * exp ((-kap) * ff * tt))) := by
  have hder : HasDerivAt (fun tt ↦ q / ff + (th0 - q / ff) * exp ((-kap) * ff * tt)) _ tt :=
    (((hasDerivAt_id' _).const_mul ((-kap) * ff)).exp.const_mul (th0 - q / ff)).const_add (q / ff)
  rw [hder.deriv]
  field_simp
  ring

/-- With the steady coverage θ = q·Yp·G0/(Yp·ff·G0) inserted, the etch rate expression Ys·ff·G0·(1 − θ)/nn equals Ys·G0/nn, the rate for bare, unshadowed silicon, times ff − q. -/
theorem etch_rate_at_steady_coverage (ff Yp Ys G0 nn q : ℝ) (hff : 0 < ff) (hYp : 0 < Yp) (hYs : 0 < Ys) (hG0 : 0 < G0)
    (hnn : 0 < nn) (hq : 0 < q) :
    Ys * ff * G0 * (1 - q * Yp * G0 / (Yp * ff * G0)) / nn = Ys * G0 / nn * (ff - q) := by
  field_simp

end IonShadowingAndInhibitorCoverageAt
